import Mathlib

/-!
# Capture and emission at a SiN/AlGaN interface state: detailed balance and linearized rate

A state at the SiN/AlGaN interface lies at depth Δ below the AlGaN conduction-band edge E_c. It has degeneracy factor 1 and exchanges electrons only with this non-degenerate band. Its occupation p obeys dp/dt = σv·n(1 − p) − e·p, with capture cross-section σ, mean thermal speed v, local electron density n and emission rate e.

In the theorems, cn is the capture coefficient σv, Nb is the band's effective density of states, x = Δ/kT and y = (E_c − E_F)/kT, with Fermi level E_F and thermal energy kT. In equilibrium, n = Nb·exp(−y) and p = 1/(1 + exp(y − x)). Further, en is e, na and pa are the unperturbed density and occupation, nb and q are their real perturbation amplitudes, and u scales both perturbations. All variables except u are assumed positive.
-/

open Real

namespace CaptureAndEmissionAtASin

/-- With electron density Nb·exp(−y) and emission rate cn·Nb·exp(−x), capture equals emission when the state has the Fermi occupation 1/(1 + exp(y − x)). -/
theorem capture_balances_emission_at_fermi_occupation (x y cn Nb : ℝ) (hx : 0 < x) (hy : 0 < y) (hcn : 0 < cn) (hNb : 0 < Nb) :
    cn * Nb * exp (-y) * (1 - 1 / (1 + exp (y - x))) = cn * Nb * exp (-x) / (1 + exp (y - x)) := by
  simp only [Real.exp_add, Real.exp_sub, Real.exp_neg]
  field_simp
  ring

/-- For density na + u·nb and occupation pa + u·q, the derivative of the net rate, capture minus emission, with respect to u at u = 0 is cn·nb·(1 − pa) − (cn·na + en)·q. -/
theorem first_order_change_of_net_capture_rate (cn na nb en pa q : ℝ) (hcn : 0 < cn) (hna : 0 < na) (hnb : 0 < nb) (hen : 0 < en)
    (hpa : 0 < pa) (hq : 0 < q) :
    deriv (fun u ↦ cn * (na + u * nb) * (1 - pa - u * q) - en * (pa + u * q)) 0 = cn * nb * (1 - pa) - (cn * na + en) * q := by
  have hder : HasDerivAt (fun u ↦ cn * (na + u * nb) * (1 - pa - u * q) - en * (pa + u * q)) _ 0 :=
    (((((hasDerivAt_id' _).mul_const nb).const_add na).const_mul cn).fun_mul (((hasDerivAt_id' _).mul_const q).const_sub (1 - pa))).fun_sub ((((hasDerivAt_id' _).mul_const q).const_add pa).const_mul en)
  rw [hder.deriv]
  ring

end CaptureAndEmissionAtASin
